import Mathlib

/-!
# Hubbard model with hopping scaled as 1/√(2d): two algebraic steps

Consider the Hubbard model at zero temperature on a d-dimensional hypercubic lattice, with on-site repulsion U and hopping amplitude t = ts/√(2d). Here ts > 0 is the root-mean-square of the band energy ε = −2t Σₐ cos kₐ. The Brillouin-zone average of ε⁴ is 16t⁴[3d/8 + 3d(d − 1)/4]; the two terms come from four factors on one axis and from two pairs on different axes.

Let K be the kinetic energy per site, D the double occupancy per site, and w the energy √(U² + 4ts²). For a ground state at half filling with U > 0, a variational estimate gives −K ≥ ts²/(2w), and the Cauchy–Schwarz inequality gives |K| ≤ 4ts√D. Hence D ≥ (ts²/(2w))²/(16ts²).

The expression for the average and these inequalities are taken as premises. The theorems simplify the resulting expressions.
-/

open Real

namespace HubbardModelWithHoppingScaledAs

/-- With t² = ts²/(2d) and positive ts and d, the expression 16t⁴[3d/8 + 3d(d − 1)/4] for the fourth moment of the band energy equals ts⁴(3 − 3/(2d)). -/
theorem fourth_band_moment_with_scaled_hopping (ts d : ℝ) (hts : 0 < ts) (hd : 0 < d) :
    16 * (ts ^ 2 / (2 * d)) ^ 2 * (3 * d / 8 + 3 * d * (d - 1) / 4) = ts ^ 4 * (3 - 3 / (2 * d)) := by
  field_simp
  ring

/-- For positive ts and w, the expression (ts²/(2w))²/(16ts²) for the lower bound on the double occupancy at half filling equals ts²/(64w²). -/
theorem double_occupancy_lower_bound_simplified (w ts : ℝ) (hw : 0 < w) (hts : 0 < ts) :
    (ts ^ 2 / (2 * w)) ^ 2 / (16 * ts ^ 2) = ts ^ 2 / (64 * w ^ 2) := by
  field_simp
  ring

end HubbardModelWithHoppingScaledAs
